import Mathlib

/-!
# Carrier lifetime in p-type silicon limited by diffusion to and recombination at spherical precipitates

In p-type silicon at low injection and zero current, pairs generated uniformly at rate Gen recombine in steady state only at dilute spherical precipitates (number density nn, radius r, volume fraction vf, surface recombination velocity sv). Each is centred in a spherical cell of radius Rw and volume 1/nn, with no flux through its boundary. Dn, Dh are the electron and hole diffusivities, mue, muh their mobilities, nel, ph their densities, grad their common density gradient, Ef the electric field, Damb the ambipolar diffusivity. rho is the distance from a precipitate's centre, x = r/Rw, y = rho/Rw. The dilute-limit lifetime is tauSym = τD + τs, with diffusion time τD = 1/(4π·nn·r·Dn) and surface time τs = 1/(4π·nn·r²·sv); fx multiplies τD in the cell-averaged lifetime. In the last theorem only, uinf and y are the precipitate number density and radius before subdivision.
-/

open Real

namespace CarrierLifetimeInPTypeSilicon

/-- With the field Ef = (Dh − Dn)·grad/(mue·nel + muh·ph), the drift-diffusion particle fluxes of electrons and holes are equal, so no electric current flows. -/
theorem ambipolar_field_equalizes_electron_and_hole_fluxes (Dn Dh mue muh nel ph grad Ef : ℝ) (hDn : 0 < Dn) (hDh : 0 < Dh) (hmue : 0 < mue)
    (hmuh : 0 < muh) (hnel : 0 < nel) (hph : 0 < ph) (hgrad : 0 < grad)
    (eEf : Ef = (Dh - Dn) * grad / (mue * nel + muh * ph)) :
    (-Dn) * grad - mue * nel * Ef = (-Dh) * grad + muh * ph * Ef := by
  subst eEf
  field_simp
  ring

/-- In the zero-current field, the electron drift-diffusion flux equals −Damb·grad, where Damb = Dn + (Dh − Dn)·mue·nel/(mue·nel + muh·ph). -/
theorem electron_flux_is_ambipolar_diffusion_flux (Dn Dh mue muh nel ph grad Damb Ef : ℝ) (hDn : 0 < Dn) (hDh : 0 < Dh) (hmue : 0 < mue)
    (hmuh : 0 < muh) (hnel : 0 < nel) (hph : 0 < ph) (hgrad : 0 < grad)
    (eDamb : Damb = Dn + (Dh - Dn) * mue * nel / (mue * nel + muh * ph))
    (eEf : Ef = (Dh - Dn) * grad / (mue * nel + muh * ph)) :
    (-Dn) * grad - mue * nel * Ef = (-Damb) * grad := by
  subst eEf eDamb
  ring

/-- For the excess density profile u(rho) = Gen·(τD + τs) − (Gen/nn)/(4π·Dn·rho), the inward diffusive flow 4π·rho²·Dn·du/drho equals Gen/nn at every rho > 0. -/
theorem dilute_profile_carries_constant_inward_flow (rho r Dn sv nn Gen : ℝ) (hrho : 0 < rho) (hr : 0 < r) (hDn : 0 < Dn) (hsv : 0 < sv)
    (hnn : 0 < nn) (hGen : 0 < Gen) :
    4 * π * rho ^ 2 * Dn * deriv (fun rho ↦ Gen * (1 / (4 * π * nn * r * Dn) + 1 / (4 * π * nn * r ^ 2 * sv)) - Gen / nn / (4 * π * Dn * rho)) rho = Gen / nn := by
  have hder : HasDerivAt (fun rho ↦ Gen * (1 / (4 * π * nn * r * Dn) + 1 / (4 * π * nn * r ^ 2 * sv)) - Gen / nn / (4 * π * Dn * rho)) _ rho :=
    ((hasDerivAt_const _ (Gen / nn)).fun_div ((hasDerivAt_id' _).const_mul (4 * π * Dn)) (by positivity)).const_sub (Gen * (1 / (4 * π * nn * r * Dn) + 1 / (4 * π * nn * r ^ 2 * sv)))
  rw [hder.deriv]
  field_simp
  ring

/-- For the profile u(rho) = Gen·(τD + τs) − (Gen/nn)/(4π·Dn·rho), the inward diffusive flux Dn·du/drho at the precipitate surface rho = r equals the recombination rate per unit area, sv·u(r). -/
theorem dilute_profile_satisfies_surface_recombination_condition (r Dn sv nn Gen : ℝ) (hr : 0 < r) (hDn : 0 < Dn) (hsv : 0 < sv) (hnn : 0 < nn)
    (hGen : 0 < Gen) :
    Dn * deriv (fun rho ↦ Gen * (1 / (4 * π * nn * r * Dn) + 1 / (4 * π * nn * r ^ 2 * sv)) - Gen / nn / (4 * π * Dn * rho)) r = sv * (Gen * (1 / (4 * π * nn * r * Dn) + 1 / (4 * π * nn * r ^ 2 * sv)) - Gen / nn / (4 * π * Dn * r)) := by
  have hder : HasDerivAt (fun rho ↦ Gen * (1 / (4 * π * nn * r * Dn) + 1 / (4 * π * nn * r ^ 2 * sv)) - Gen / nn / (4 * π * Dn * rho)) _ r :=
    ((hasDerivAt_const _ (Gen / nn)).fun_div ((hasDerivAt_id' _).const_mul (4 * π * Dn)) (by positivity)).const_sub (Gen * (1 / (4 * π * nn * r * Dn) + 1 / (4 * π * nn * r ^ 2 * sv)))
  rw [hder.deriv]
  field_simp
  ring

/-- For the constant-flow profile, the excess density at the precipitate surface divided by the distant level Gen·tauSym is 1/(1 + sv·r/Dn). -/
theorem surface_to_distant_excess_density_ratio (r Dn sv nn Gen tauSym : ℝ) (hr : 0 < r) (hDn : 0 < Dn) (hsv : 0 < sv) (hnn : 0 < nn)
    (hGen : 0 < Gen)
    (etauSym : tauSym = 1 / (4 * π * nn * r * Dn) + 1 / (4 * π * nn * r ^ 2 * sv)) :
    (Gen * (1 / (4 * π * nn * r * Dn) + 1 / (4 * π * nn * r ^ 2 * sv)) - Gen / nn / (4 * π * Dn * r)) / (Gen * tauSym) = 1 / (1 + sv * r / Dn) := by
  subst etauSym
  field_simp
  ring

/-- The full excess density profile of a cell, written with r = x·Rw and rho = y·Rw and divided by Gen, equals τs·(1 − x³) + τD·[1 − x/y − x·(y² − x²)/2]. Here the two times appear as τs = Rw/(3·x²·sv) and τD = Rw²/(3·x·Dn). -/
theorem cell_profile_in_scaled_radii (Dn sv Gen Rw y x : ℝ) (hDn : 0 < Dn) (hsv : 0 < sv) (hGen : 0 < Gen) (hRw : 0 < Rw)
    (hy : 0 < y) (hx : 0 < x) :
    (Gen * (Rw ^ 3 - (x * Rw) ^ 3) / (3 * sv * (x * Rw) ^ 2) + Gen / (3 * Dn) * (Rw ^ 3 * (1 / (x * Rw) - 1 / (y * Rw)) - ((y * Rw) ^ 2 - (x * Rw) ^ 2) / 2)) / Gen = Rw / (3 * x ^ 2 * sv) * (1 - x ^ 3) + Rw ^ 2 / (3 * x * Dn) * (1 - x / y - x * (y ^ 2 - x ^ 2) / 2) := by
  field_simp

/-- The four terms (1 − x³) − 3x(1 − x²)/2 − 3x(1 − x⁵)/10 + x³(1 − x³)/2, which arise in averaging the diffusion part of the profile over the cell, add up to 1 − 9x/5 + x³ − x⁶/5. -/
theorem cell_average_diffusion_terms_sum_to_polynomial (x : ℝ) (hx : 0 < x) :
    1 - x ^ 3 - 3 * x * (1 - x ^ 2) / 2 - 3 * x * (1 - x ^ 5) / 10 + x ^ 3 * (1 - x ^ 3) / 2 = 1 - 9 * x / 5 + x ^ 3 - x ^ 6 / 5 := by
  ring

/-- The factor fx = (1 − 9x/5 + x³ − x⁶/5)/(1 − x³) minus its linear part 1 − 9x/5 equals x³·(2 − 9x/5 − x³/5)/(1 − x³), for x > 0 with x³ ≠ 1. -/
theorem diffusion_time_factor_remainder_after_linear_term (x fx : ℝ) (hx : 0 < x) (hne : 1 - x ^ 3 ≠ 0)
    (efx : fx = (1 - 9 * x / 5 + x ^ 3 - x ^ 6 / 5) / (1 - x ^ 3)) :
    fx - (1 - 9 * x / 5) = x ^ 3 * (2 - 9 * x / 5 - x ^ 3 / 5) / (1 - x ^ 3) := by
  subst efx
  field_simp
  ring

/-- With the precipitate number density written as 3·vf/(4π·r³), the lifetime τD + τs equals r²/(3·vf·Dn) + r/(3·vf·sv). -/
theorem lifetime_in_terms_of_volume_fraction (r Dn sv vf : ℝ) (hr : 0 < r) (hDn : 0 < Dn) (hsv : 0 < sv) (hvf : 0 < vf) :
    1 / (4 * π * (3 * vf / (4 * π * r ^ 3)) * r * Dn) + 1 / (4 * π * (3 * vf / (4 * π * r ^ 3)) * r ^ 2 * sv) = r ^ 2 / (3 * vf * Dn) + r / (3 * vf * sv) := by
  field_simp

/-- Replacing precipitates of number density uinf and radius y by eight times as many of half the radius, at the same Dn and sv, gives a lifetime equal to a quarter of the original diffusion time plus half the original surface time. -/
theorem lifetime_after_eightfold_subdivision (Dn sv uinf y : ℝ) (hDn : 0 < Dn) (hsv : 0 < sv) (huinf : 0 < uinf) (hy : 0 < y) :
    1 / (4 * π * (8 * uinf) * (y / 2) * Dn) + 1 / (4 * π * (8 * uinf) * (y / 2) ^ 2 * sv) = 1 / (4 * π * uinf * y * Dn) / 4 + 1 / (4 * π * uinf * y ^ 2 * sv) / 2 := by
  ring

end CarrierLifetimeInPTypeSilicon
